import Mathlib

/-!
# Electron flux and collector current slope in a bipolar transistor with a graded base

An npn transistor in forward active operation has a p-type base at low injection, without recombination. In the first theorem the base doping falls as exp(−x/L) towards the collector, with decay length L. The neutral base runs from the emitter-side edge y to the collector-side edge z, where the electron density is taken as zero. Db is the electron diffusion coefficient, and ns is the electron density at position x divided by its value at y.

In the second theorem v is the base-emitter voltage, Vt the thermal voltage k_BT/q, and r the base hole charge divided by the emitter depletion capacitance, both at zero bias. The base-collector voltage is zero, and the collector current is taken as proportional to exp(v/Vt)/(1 + v/r), where 1 + v/r is the first-order growth of the base charge.
-/

open Real

namespace ElectronFluxAndCollectorCurrentSlope

/-- For the electron profile ns, drift and diffusion together give the flux Db / (L (1 − exp(−(z − y)/L))) per unit electron density at the emitter-side edge. This value does not depend on the position x. -/
theorem electron_flux_of_graded_base_profile (x y z L Db ns : ℝ) (hx : 0 < x) (hy : 0 < y) (hz : 0 < z) (hL : 0 < L) (hDb : 0 < Db)
    (hne : 1 - exp ((-(z - y)) / L) ≠ 0) (hne1 : L * (1 - exp ((-(z - y)) / L)) ≠ 0)
    (ens : ns = (1 - exp ((x - z) / L)) / (1 - exp ((-(z - y)) / L))) :
    Db * (ns / L - deriv (fun x ↦ (1 - exp ((x - z) / L)) / (1 - exp ((-(z - y)) / L))) x) = Db / (L * (1 - exp ((-(z - y)) / L))) := by
  subst ens
  have hder : HasDerivAt (fun x ↦ (1 - exp ((x - z) / L)) / (1 - exp ((-(z - y)) / L))) _ x :=
    ((((hasDerivAt_id' _).sub_const z).div_const L).exp.const_sub 1).div_const (1 - exp ((-(z - y)) / L))
  rw [hder.deriv]
  field_simp
  ring

/-- With the base charge growing as 1 + v/r, the logarithm of the collector current has the slope 1/Vt − 1/(r + v) with respect to the base-emitter voltage v. -/
theorem log_current_slope_for_linear_base_charge (Vt v r : ℝ) (hVt : 0 < Vt) (hv : 0 < v) (hr : 0 < r) :
    deriv (fun v ↦ v / Vt - log (1 + v / r)) v = 1 / Vt - 1 / (r + v) := by
  have hder : HasDerivAt (fun v ↦ v / Vt - log (1 + v / r)) _ v :=
    ((hasDerivAt_id' _).div_const Vt).fun_sub ((((hasDerivAt_id' _).div_const r).const_add 1).log (by positivity))
  rw [hder.deriv]
  field_simp

end ElectronFluxAndCollectorCurrentSlope
